import Mathlib

/-!
# Attenuation in a waveguide photodiode from the responsivities at two lengths

Light enters a single mode of a uniform waveguide photodiode, with no reflection at either end. Its power decays with a constant attenuation coefficient κ, the sum of the absorption that makes current and the parasitic loss. The responsivity (photocurrent per incident power) of a diode of length L is then proportional to 1 − exp(−κL).

Two diodes differ in length alone, with lengths ℓ and 2ℓ and responsivities R₁ and R₂. The variable u in the theorems is the dimensionless product κℓ > 0, and log is the natural logarithm. The ratio R₂/R₁ = 1 + exp(−u) determines u and hence κ. If ℓ is exact and both readings have independent relative standard errors σ, the relative standard error of κ is, to first order, √2·σ·(1 + exp(u))/u. The theorems give the derivatives of two functions of u that arise from these relations.
-/

open Real

namespace AttenuationInAWaveguidePhotodiodeFrom

/-- For u > 0, the logarithm of the responsivity ratio R₂/R₁ = 1 + exp(−u) has the derivative −1/(1 + exp(u)) with respect to u. -/
theorem deriv_log_responsivity_ratio (u : ℝ) (hu : 0 < u) :
    deriv (fun u ↦ log (1 + exp (-u))) u = (-1) / (1 + exp u) := by
  have hder : HasDerivAt (fun u ↦ log (1 + exp (-u))) _ u :=
    ((hasDerivAt_id' _).fun_neg.exp.const_add 1).log (by positivity)
  rw [hder.deriv]
  simp only [Real.exp_add, Real.exp_sub, Real.exp_neg]
  field_simp
  ring

/-- For u > 0, the factor (1 + exp(u))/u in the relative standard error of κ has the derivative ((u − 1)·exp(u) − 1)/u² with respect to u. -/
theorem deriv_attenuation_relative_error_factor (u : ℝ) (hu : 0 < u) :
    deriv (fun u ↦ (1 + exp u) / u) u = ((u - 1) * exp u - 1) / u ^ 2 := by
  have hder : HasDerivAt (fun u ↦ (1 + exp u) / u) _ u :=
    ((hasDerivAt_id' _).exp.const_add 1).fun_div (hasDerivAt_id' _) (by positivity)
  rw [hder.deriv]
  ring

end AttenuationInAWaveguidePhotodiodeFrom
